import Mathlib

/-!
# Microwave breakdown of a gas in a gap: power balance and minimum field

A gas fills a gap of width L in a uniform microwave field of rms value Es and angular frequency ws; t is time. Electrons (charge −qs, mass ms, speed-independent momentum-transfer frequency ns, proportional to pressure) have mean energy qs·us, spend qs·Us per ionization and lose on average the energy fraction ds per collision; us, Us and ds are independent of pressure and field.

At breakdown, ionization replaces free-diffusion loss at rate D/Lam², with D = 2·qs·us/(3·ms·ns) and diffusion length Lam = L/π, and cycle-averaged heating balances ionization and collisional losses. With aS = 2·us·Us/(3·Lam²) and bS = ms·ds·us/qs, the minimum breakdown field over pressure is Emin = √aS + ws·√bS, and rs = ws·√(bS/aS) is the ratio of collisional to ionization loss there. All variables are positive.
-/

open Real

namespace MicrowaveBreakdownOfAGasIn

/-- The electron velocity v(t) = −√2·qs·Es·(ns·cos(ws·t) + ws·sin(ws·t))/(ms·(ns² + ws²)) satisfies the equation of motion with collisional friction, ms·dv/dt = −√2·qs·Es·cos(ws·t) − ms·ns·v. -/
theorem oscillating_velocity_solves_equation_of_motion (ws ns qs ms Es t : ℝ) (hws : 0 < ws) (hns : 0 < ns) (hqs : 0 < qs) (hms : 0 < ms)
    (hEs : 0 < Es) (ht : 0 < t) :
    ms * deriv (fun t ↦ (-√2) * qs * Es * (ns * cos (ws * t) + ws * sin (ws * t)) / (ms * (ns ^ 2 + ws ^ 2))) t = (-√2) * qs * Es * cos (ws * t) + ms * ns * √2 * qs * Es * (ns * cos (ws * t) + ws * sin (ws * t)) / (ms * (ns ^ 2 + ws ^ 2)) := by
  have hder : HasDerivAt (fun t ↦ (-√2) * qs * Es * (ns * cos (ws * t) + ws * sin (ws * t)) / (ms * (ns ^ 2 + ws ^ 2))) _ t :=
    (((((hasDerivAt_id' _).const_mul ws).cos.const_mul ns).fun_add (((hasDerivAt_id' _).const_mul ws).sin.const_mul ws)).const_mul ((-√2) * qs * Es)).div_const (ms * (ns ^ 2 + ws ^ 2))
  rw [hder.deriv]
  field_simp
  ring

/-- With the squared field Es² = (1 + ws²/ns²)(aS + bS·ns²), the heating per electron, qs²·Es²·ns/(ms·(ns² + ws²)), equals the ionization loss qs·Us·D/Lam² plus the collisional loss ds·qs·us·ns. -/
theorem breakdown_field_satisfies_power_balance (ws ns qs ms us Us Lam ds : ℝ) (hws : 0 < ws) (hns : 0 < ns) (hqs : 0 < qs)
    (hms : 0 < ms) (hus : 0 < us) (hUs : 0 < Us) (hLam : 0 < Lam) (hds : 0 < ds) :
    qs ^ 2 * ns / (ms * (ns ^ 2 + ws ^ 2)) * (1 + ws ^ 2 / ns ^ 2) * (2 * us * Us / (3 * Lam ^ 2) + ms * ds * us * ns ^ 2 / qs) = qs * Us * (2 * qs * us / (3 * ms * ns)) / Lam ^ 2 + ds * qs * us * ns := by
  field_simp

/-- The derivative of the squared breakdown field (1 + ws²/ns²)(aS + bS·ns²) with respect to the momentum-transfer frequency ns vanishes at ns = √(ws·√(aS/bS)). -/
theorem squared_breakdown_field_stationary_at_optimal_collision_frequency (ws aS bS : ℝ) (hws : 0 < ws) (haS : 0 < aS) (hbS : 0 < bS) :
    deriv (fun ns ↦ (1 + ws ^ 2 / ns ^ 2) * (aS + bS * ns ^ 2)) (√(ws * √(aS / bS))) = 0 := by
  have hder : HasDerivAt (fun ns ↦ (1 + ws ^ 2 / ns ^ 2) * (aS + bS * ns ^ 2)) _ (√(ws * √(aS / bS))) :=
    (((hasDerivAt_const _ (ws ^ 2)).fun_div ((hasDerivAt_id' _).fun_pow 2) (by positivity)).const_add 1).fun_mul ((((hasDerivAt_id' _).fun_pow 2).const_mul bS).const_add aS)
  rw [hder.deriv]
  grind

/-- The factor (1 + 2·rs)/(1 + rs), by which the minimum field rises when the microwave frequency is doubled, minus the factor (2 + rs)/(1 + rs) for halving the gap, equals (rs − 1)/(rs + 1). -/
theorem field_factor_difference_doubled_frequency_vs_halved_gap (rs : ℝ) (hrs : 0 < rs) :
    (1 + 2 * rs) / (1 + rs) - (2 + rs) / (1 + rs) = (rs - 1) / (rs + 1) := by
  ring

/-- One quarter minus rs/(1 + rs)², the coefficient of (s − 1/s)² in (Es/Emin)² for breakdown at s times the optimal pressure, equals the square (rs − 1)²/(4·(1 + rs)²). -/
theorem quarter_minus_pressure_detuning_coefficient_eq_square (rs : ℝ) (hrs : 0 < rs) :
    1 / 4 - rs / (1 + rs) ^ 2 = (rs - 1) ^ 2 / (4 * (1 + rs) ^ 2) := by
  field_simp
  ring

end MicrowaveBreakdownOfAGasIn
